import Mathlib

/-!
# Mott density from Thomas–Fermi screening with valley degeneracy

Donors of density n give their electrons to an ideal zero-temperature Fermi gas in g equivalent, isotropic, parabolic valleys (mass m, Fermi energy EF, Fermi wave number kF; hb = ħ). Linear Thomas–Fermi screening gives each donor the potential φ ∝ exp(−qr)/r, with q² = ec²·D/ep. Here ec is the elementary charge, ep = εε₀ the absolute permittivity, D the density of states at EF, and w = ec·φ. Natural units are the Bohr radius a = 4π·ep·hb²/(m·ec²) and the Rydberg energy E* = hb²/(2ma²). The metal is unstable (Mott criterion) when a donor binds an electron: qa < kap, with kap = 2·sup(V/T), T = ∫₀^∞(u′)²dx, V = ∫₀^∞(u²exp(−x)/x)dx, x = qr. The parameters b and eta shape trial radial functions u = rψ. In a six-valley host, strain raises four valleys by the energy lam·E*; Cc = π·kap²/4.
-/

open Real

namespace MottDensityFromThomasFermiScreening

/-- The derivative of the electron density g·kF³/(3π²) with respect to EF, where kF = √(2m·EF/hb²), is the density of states g·m·kF/(π²·hb²). -/
theorem density_of_states_at_fermi_energy (g m hb EF : ℝ) (hg : 0 < g) (hm : 0 < m) (hhb : 0 < hb) (hEF : 0 < EF) :
    deriv (fun EF ↦ g * (√(2 * m * EF / hb ^ 2)) ^ 3 / (3 * π ^ 2)) EF = g * m * √(2 * m * EF / hb ^ 2) / (π ^ 2 * hb ^ 2) := by
  have hder : HasDerivAt (fun EF ↦ g * (√(2 * m * EF / hb ^ 2)) ^ 3 / (3 * π ^ 2)) _ EF :=
    ((((((hasDerivAt_id' _).const_mul (2 * m)).div_const (hb ^ 2)).sqrt (by positivity)).fun_pow 3).const_mul g).div_const (3 * π ^ 2)
  rw [hder.deriv]
  field_simp
  ring

/-- The local Thomas–Fermi density n·(1 + w/EF)^(3/2) has derivative 3n/(2EF) with respect to w at w = 0. -/
theorem linear_response_of_local_density (n EF : ℝ) (hn : 0 < n) (hEF : 0 < EF) :
    deriv (fun w ↦ n * (√(1 + w / EF)) ^ 3) 0 = 3 * n / (2 * EF) := by
  have hder : HasDerivAt (fun w ↦ n * (√(1 + w / EF)) ^ 3) _ 0 :=
    (((((hasDerivAt_id' _).div_const EF).const_add 1).sqrt (by positivity)).fun_pow 3).const_mul n
  rw [hder.deriv]
  simp
  ring

/-- With D = g·m·kF/(π²·hb²), the squared screening wave number ec²·D/ep equals 4g·kF/(πa), where a is the effective Bohr radius. -/
theorem screening_wave_number_sq_via_bohr_radius (g m hb kF ec ep : ℝ) (hg : 0 < g) (hm : 0 < m) (hhb : 0 < hb) (hkF : 0 < kF)
    (hec : 0 < ec) (hep : 0 < ep) :
    ec ^ 2 / ep * g * m * kF / (π ^ 2 * hb ^ 2) = 4 * g * kF / (π * (4 * π * ep * hb ^ 2 / (m * ec ^ 2))) := by
  field_simp

/-- The expression 8b/(1 + 2b)², which is 2V/T for the hydrogenic trial function u = x·exp(−bx), equals 1 − ((1 − 2b)/(1 + 2b))². -/
theorem hydrogenic_trial_ratio_eq_one_sub_square (b : ℝ) (hb : 0 < b) :
    8 * b / (1 + 2 * b) ^ 2 = 1 - ((1 - 2 * b) / (1 + 2 * b)) ^ 2 := by
  field_simp
  ring

/-- The three terms of the kinetic integral T for the trial function u = exp(−eta·x)·(1 − exp(−bx)), taken in their integrated form, add up to b²/(2(b + 2·eta)). -/
theorem two_parameter_trial_kinetic_terms_sum (b eta : ℝ) (hb : 0 < b) (heta : 0 < eta) :
    eta / 2 + (b + eta) / 2 - 2 * eta * (b + eta) / (b + 2 * eta) = b ^ 2 / (2 * (b + 2 * eta)) := by
  field_simp
  ring

/-- At the Mott threshold, the ratio of ec·φ one screening length from the donor, 2·kap·exp(−1)·E*, to the Fermi energy (π·kap²/(4g))²·E* equals 32g²/(exp(1)·π²·kap³). -/
theorem potential_to_fermi_energy_ratio_at_threshold (g kap : ℝ) (hg : 0 < g) (hkap : 0 < kap) :
    2 * kap * exp (-1) / (π * kap ^ 2 / (4 * g)) ^ 2 = 32 * g ^ 2 / (exp 1 * π ^ 2 * kap ^ 3) := by
  simp only [Real.exp_add, Real.exp_sub, Real.exp_neg]
  field_simp
  ring

/-- With S = √(Cc²/4 + 3·lam), the expressions X = (4S − Cc)/6 and Y = (Cc − S)/3 for kF·a in the two lower and the four upper valleys satisfy the threshold condition 2X + 4Y = Cc. -/
theorem split_valley_radii_satisfy_threshold_condition (Cc lam : ℝ) (hCc : 0 < Cc) (hlam : 0 < lam) :
    2 * (4 * √(Cc ^ 2 / 4 + 3 * lam) - Cc) / 6 + 4 * (Cc - √(Cc ^ 2 / 4 + 3 * lam)) / 3 = Cc := by
  ring

/-- Two occupied valleys, each with kF·a = π·kap²/8, hold the density n·a³ = (π/3)·(kap²/4)³/2². This is the Mott density formula (π/3)·(kap²/4)³/g² at g = 2. -/
theorem mott_density_with_upper_valleys_empty (kap : ℝ) (hkap : 0 < kap) :
    2 * (π * kap ^ 2 / 8) ^ 3 / (3 * π ^ 2) = π / 3 * (kap ^ 2 / 4) ^ 3 / 2 ^ 2 := by
  field_simp
  ring

/-- Six equally occupied valleys, each with kF·a = π·kap²/24, hold the density n·a³ = (π/3)·(kap²/4)³/6². This is the Mott density formula (π/3)·(kap²/4)³/g² at g = 6. -/
theorem mott_density_with_six_unsplit_valleys (kap : ℝ) (hkap : 0 < kap) :
    6 * (π * kap ^ 2 / 24) ^ 3 / (3 * π ^ 2) = π / 3 * (kap ^ 2 / 4) ^ 3 / 6 ^ 2 := by
  field_simp
  ring

end MottDensityFromThomasFermiScreening
